import Mathlib

/-!
# Strain derivatives of the form factor and structure factor in a diamond-structure crystal

In a diamond-structure crystal with atoms at ±τ about a bond centre, a local potential has Fourier components S(K)U(K), with structure factor S = cos(K·τ) and form factor U = w(K)/Ω, where Ω is the primitive-cell volume. The strain is e1.

In the form-factor theorem, e1 stretches the crystal along the third axis only. k1, k2, k3 are the unstrained components of the reciprocal-lattice vector K, V is the unstrained Ω, and w is assumed to be the fixed Gaussian exp(−bK²), in units of w(0).

In the structure-factor theorem, k1 is the unstrained length of K, and V is the component of the unstrained τ along K. Atoms that follow the strain keep K·τ unchanged. The atoms at ±τ are assumed to move by a further ±u, whose component along K is e1·b.
-/

open Real

namespace StrainDerivativesOfTheFormFactor

/-- The derivative of the Gaussian form factor U with respect to uniaxial strain along the third axis, taken at zero strain, is −(1 − 2b·k3²) times the unstrained U. -/
theorem deriv_gaussian_form_factor_uniaxial_strain (k1 k2 k3 V b : ℝ) (hk1 : 0 < k1) (hk2 : 0 < k2) (hk3 : 0 < k3) (hV : 0 < V) (hb : 0 < b)
    (hne : V * (1 + 0) ≠ 0) :
    deriv (fun e1 ↦ exp ((-b) * (k1 ^ 2 + k2 ^ 2 + (k3 / (1 + e1)) ^ 2)) / (V * (1 + e1))) 0 = (-(1 - 2 * b * k3 ^ 2)) * exp ((-b) * (k1 ^ 2 + k2 ^ 2 + k3 ^ 2)) / V := by
  have hder : HasDerivAt (fun e1 ↦ exp ((-b) * (k1 ^ 2 + k2 ^ 2 + (k3 / (1 + e1)) ^ 2)) / (V * (1 + e1))) _ 0 :=
    (((((hasDerivAt_const _ k3).fun_div ((hasDerivAt_id' _).const_add 1) (by positivity)).fun_pow 2).const_add (k1 ^ 2 + k2 ^ 2)).const_mul (-b)).exp.fun_div (((hasDerivAt_id' _).const_add 1).const_mul V) (by positivity)
  rw [hder.deriv]
  field_simp
  ring

/-- When the atoms shift by an internal displacement linear in the strain, the derivative of the structure factor with respect to strain at zero strain is −sin(k1·V)·k1·b. -/
theorem deriv_structure_factor_internal_displacement (k1 V b : ℝ) (hk1 : 0 < k1) (hV : 0 < V) (hb : 0 < b) :
    deriv (fun e1 ↦ cos (k1 * (V + e1 * b))) 0 = (-sin (k1 * V)) * k1 * b := by
  have hder : HasDerivAt (fun e1 ↦ cos (k1 * (V + e1 * b))) _ 0 :=
    ((((hasDerivAt_id' _).mul_const b).const_add V).const_mul k1).cos
  rw [hder.deriv]
  ring

end StrainDerivativesOfTheFormFactor
